import Mathlib

/-!
# Sticking coefficients and the mean energy of desorbing molecules

Structureless molecules of an ideal gas hit a flat surface and stick with a probability that depends on Eₙ, the energy of their motion along the surface normal. The sticking coefficient S is this probability averaged over the arriving molecules. By detailed balance, the mean translational energy of all desorbing molecules is 2kT + kT² ∂ln S/∂T_g, taken at gas temperature T_g equal to the surface temperature T, with the surface temperature inside S held fixed. The theorems evaluate the second term, as a function of gas temperature, for two models.

Sharp barrier: a molecule sticks only if Eₙ exceeds e0, which gives S = exp(−e0/(kk·Tg)). Here kk is the Boltzmann constant and Tg the gas temperature.

Gradual barrier: the sticking probability is 1 − exp(−Eₙ/w) with energy scale w, which gives S = t/(t + w). Here t is the Boltzmann constant times the gas temperature.
-/

open Real

namespace StickingCoefficientsAndTheMeanEnergy

/-- For the sharp-barrier sticking coefficient S = exp(−e0/(kk·Tg)), the product of kk·Tg² and the derivative of ln S with respect to Tg equals the barrier energy e0. -/
theorem sharp_barrier_sticking_term_eq_barrier_energy (e0 kk Tg : ℝ) (he0 : 0 < e0) (hkk : 0 < kk) (hTg : 0 < Tg) :
    kk * Tg ^ 2 * deriv (fun Tg ↦ log (exp ((-e0) / (kk * Tg)))) Tg = e0 := by
  have hder : HasDerivAt (fun Tg ↦ log (exp ((-e0) / (kk * Tg)))) _ Tg :=
    ((hasDerivAt_const _ (-e0)).fun_div ((hasDerivAt_id' _).const_mul kk) (by positivity)).exp.log (by positivity)
  rw [hder.deriv]
  field_simp
  ring

/-- For the gradual-barrier sticking coefficient S = t/(t + w), the product of t² and the derivative of ln S with respect to the thermal energy t equals t·w/(t + w). -/
theorem gradual_barrier_sticking_term (t w : ℝ) (ht : 0 < t) (hw : 0 < w) :
    t ^ 2 * deriv (fun t ↦ log (t / (t + w))) t = t * w / (t + w) := by
  have hder : HasDerivAt (fun t ↦ log (t / (t + w))) _ t :=
    ((hasDerivAt_id' _).fun_div ((hasDerivAt_id' _).add_const w) (by positivity)).log (by positivity)
  rw [hder.deriv]
  field_simp
  ring

end StickingCoefficientsAndTheMeanEnergy
